import Mathlib

/-!
# Stokes flow past a sphere: velocity components and surface stresses

An incompressible Newtonian liquid of viscosity et flows steadily, without inertia or slip, past a fixed sphere of radius Rr; the distant stream has speed Uu along z. Here t is the distance from the centre and th the polar angle; these five quantities are taken positive. In vector spherical harmonics Y_JLM, the velocity is √(4π)·Uu·(fS·Y₁₀₀ + gS·Y₁₂₀), with radial functions fS = 1 − Rr/t and gS = (Rr/t − Rr³/t³)/(2√2).

The Stokes solution is taken as given: the radial and polar velocity components are
ur = Uu·cos th·(1 − 3Rr/(2t) + Rr³/(2t³)),
ut = −Uu·sin th·(1 − 3Rr/(4t) − Rr³/(4t³)),
and the pressure exceeds its distant value p∞ by √3·ψ·cos th, where ψ = −√3·et·Uu·Rr/(2t²). On the surface t = Rr, srr is the normal stress without the constant contribution −p∞, and srt is the shear stress σ_rθ.
-/

open Real

namespace StokesFlowPastASphereVelocity

/-- The radial velocity of the Stokes solution can be written as ur = Uu·cos th·(fS − √2·gS). -/
theorem radial_velocity_in_terms_of_radial_functions (t th Rr Uu fS gS ur : ℝ) (ht : 0 < t) (hth : 0 < th) (hRr : 0 < Rr) (hUu : 0 < Uu)
    (efS : fS = 1 - Rr / t) (egS : gS = (Rr / t - Rr ^ 3 / t ^ 3) / (2 * √2))
    (eur : ur = Uu * cos th * (1 - 3 * Rr / (2 * t) + Rr ^ 3 / (2 * t ^ 3))) :
    ur = Uu * cos th * (fS - √2 * gS) := by
  subst eur egS efS
  field_simp
  ring

/-- The polar velocity of the Stokes solution can be written as ut = −Uu·sin th·(fS + gS/√2). -/
theorem polar_velocity_in_terms_of_radial_functions (t th Rr Uu fS gS ut : ℝ) (ht : 0 < t) (hth : 0 < th) (hRr : 0 < Rr) (hUu : 0 < Uu)
    (efS : fS = 1 - Rr / t) (egS : gS = (Rr / t - Rr ^ 3 / t ^ 3) / (2 * √2))
    (eut : ut = (-Uu) * sin th * (1 - 3 * Rr / (4 * t) - Rr ^ 3 / (4 * t ^ 3))) :
    ut = (-Uu) * sin th * (fS + gS / √2) := by
  subst eut egS efS
  field_simp
  rw [Real.sq_sqrt (by positivity)]
  ring

/-- At t = Rr, the negative of the excess pressure plus the viscous term 2·et·∂ur/∂t gives the normal stress srr = 3·et·Uu·cos th/(2Rr), with the contribution of p∞ left out. -/
theorem normal_stress_on_sphere_surface (th Rr Uu et srr : ℝ) (hth : 0 < th) (hRr : 0 < Rr) (hUu : 0 < Uu) (het : 0 < et)
    (esrr : srr = (-√3) * ((-√3) * et * Uu * Rr / (2 * Rr ^ 2)) * cos th + 2 * et * deriv (fun t ↦ Uu * cos th * (1 - 3 * Rr / (2 * t) + Rr ^ 3 / (2 * t ^ 3))) Rr) :
    srr = 3 * et * Uu * cos th / (2 * Rr) := by
  subst esrr
  have hder : HasDerivAt (fun t ↦ Uu * cos th * (1 - 3 * Rr / (2 * t) + Rr ^ 3 / (2 * t ^ 3))) _ Rr :=
    ((((hasDerivAt_const _ (3 * Rr)).fun_div ((hasDerivAt_id' _).const_mul 2) (by positivity)).const_sub 1).fun_add ((hasDerivAt_const _ (Rr ^ 3)).fun_div (((hasDerivAt_id' _).fun_pow 3).const_mul 2) (by positivity))).const_mul (Uu * cos th)
  rw [hder.deriv]
  field_simp
  rw [Real.sq_sqrt (by positivity)]
  ring

/-- At t = Rr, the Newtonian shear stress srt = et·(∂ut/∂t − ut/t + (1/t)·∂ur/∂th) equals −3·et·Uu·sin th/(2Rr). -/
theorem shear_stress_on_sphere_surface (th Rr Uu et srt : ℝ) (hth : 0 < th) (hRr : 0 < Rr) (hUu : 0 < Uu) (het : 0 < et)
    (esrt : srt = et * (deriv (fun t ↦ (-Uu) * sin th * (1 - 3 * Rr / (4 * t) - Rr ^ 3 / (4 * t ^ 3))) Rr - (-Uu) * sin th * (1 - 3 * Rr / (4 * Rr) - Rr ^ 3 / (4 * Rr ^ 3)) / Rr + deriv (fun th ↦ Uu * cos th * (1 - 3 * Rr / (2 * Rr) + Rr ^ 3 / (2 * Rr ^ 3))) th / Rr)) :
    srt = (-3) * et * Uu * sin th / (2 * Rr) := by
  subst esrt
  have hder1 : HasDerivAt (fun t ↦ (-Uu) * sin th * (1 - 3 * Rr / (4 * t) - Rr ^ 3 / (4 * t ^ 3))) _ Rr :=
    ((((hasDerivAt_const _ (3 * Rr)).fun_div ((hasDerivAt_id' _).const_mul 4) (by positivity)).const_sub 1).fun_sub ((hasDerivAt_const _ (Rr ^ 3)).fun_div (((hasDerivAt_id' _).fun_pow 3).const_mul 4) (by positivity))).const_mul ((-Uu) * sin th)
  have hder2 : HasDerivAt (fun th ↦ Uu * cos th * (1 - 3 * Rr / (2 * Rr) + Rr ^ 3 / (2 * Rr ^ 3))) _ th :=
    ((hasDerivAt_id' _).cos.const_mul Uu).mul_const (1 - 3 * Rr / (2 * Rr) + Rr ^ 3 / (2 * Rr ^ 3))
  rw [hder1.deriv, hder2.deriv]
  field_simp
  ring

end StokesFlowPastASphereVelocity
